import Mathlib

/-!
# Squeezing spectra of a Kerr ring resonator with two pumps

Two classical, undepleted pumps drive the outer two of three modes of a Kerr ring resonator and squeeze the middle mode, which receives only vacuum. Half the sum of the pump frequencies lies on the Kerr-shifted resonance of the middle mode, losses are linear and Markovian, and the ring is below threshold.

x is the parametric gain divided by its threshold value, and et is the fraction of the middle mode's total energy decay rate κ that goes into the bus waveguide. w = 2Ω/κ is the scaled sideband frequency, with Ω the angular sideband frequency. Sm and Sp are the noise spectra of the squeezed and antisqueezed output quadratures in the waveguide, in units of shot noise. sl is the value of Sm for et = 1 at the same x and w.
-/

open Real

namespace SqueezingSpectraOfAKerrRing

/-- The squeezed-quadrature noise Sm lies above the escape limit 1 − et by et times sl, the squeezed noise of a ring without intrinsic loss. -/
theorem squeezed_noise_above_escape_limit (x et w Sm sl : ℝ) (hx : 0 < x) (het : 0 < et) (hw : 0 < w)
    (eSm : Sm = 1 - 4 * et * x / ((1 + x) ^ 2 + w ^ 2))
    (esl : sl = ((1 - x) ^ 2 + w ^ 2) / ((1 + x) ^ 2 + w ^ 2)) :
    Sm - (1 - et) = et * sl := by
  subst esl eSm
  field_simp
  ring

/-- The antisqueezed noise Sp is the sum of 1/sl weighted by et and the unit vacuum noise weighted by 1 − et. -/
theorem antisqueezed_noise_eq_loss_mixture (x et w Sp sl : ℝ) (hx : 0 < x) (het : 0 < et) (hw : 0 < w)
    (hne : (1 - x) ^ 2 + w ^ 2 ≠ 0) (hne1 : sl ≠ 0)
    (eSp : Sp = 1 + 4 * et * x / ((1 - x) ^ 2 + w ^ 2))
    (esl : sl = ((1 - x) ^ 2 + w ^ 2) / ((1 + x) ^ 2 + w ^ 2)) :
    Sp = et / sl + 1 - et := by
  subst esl eSp
  field_simp
  ring

/-- The product of the squeezed and antisqueezed noise spectra equals 1 plus the term et (1 − et) (1 − sl)² / sl. -/
theorem quadrature_noise_product (x et w Sm Sp sl : ℝ) (hx : 0 < x) (het : 0 < et) (hw : 0 < w)
    (hne : (1 - x) ^ 2 + w ^ 2 ≠ 0) (hne1 : sl ≠ 0)
    (eSm : Sm = 1 - 4 * et * x / ((1 + x) ^ 2 + w ^ 2))
    (eSp : Sp = 1 + 4 * et * x / ((1 - x) ^ 2 + w ^ 2))
    (esl : sl = ((1 - x) ^ 2 + w ^ 2) / ((1 + x) ^ 2 + w ^ 2)) :
    Sm * Sp = 1 + et * (1 - et) * (1 - sl) ^ 2 / sl := by
  subst esl eSp eSm
  field_simp
  ring

/-- At the scaled sideband frequency w = 1 + x, the squeezing depth 1 − Sm is half its value at zero sideband frequency. -/
theorem squeezing_depth_half_at_one_add_gain (x et : ℝ) (hx : 0 < x) (het : 0 < et) (hne : (1 + x) ^ 2 + 0 ^ 2 ≠ 0) :
    1 - (1 - 4 * et * x / ((1 + x) ^ 2 + (1 + x) ^ 2)) = (1 - (1 - 4 * et * x / ((1 + x) ^ 2 + 0 ^ 2))) / 2 := by
  field_simp
  ring

end SqueezingSpectraOfAKerrRing
